import Mathlib

/-!
# Charge sharing and plate bump in a DRAM cell

A memory cell's storage node has capacitance cs to the plate and cp to fixed potentials; the bitline has capacitance cb to fixed potentials. Capacitors are linear, the access transistor is an ideal switch, and nothing leaks. The node is written to voltage vw and isolated with the plate at vp; the plate then moves by dv. The bitline is precharged to vh (half the supply), floated and connected to the node, and both reach the voltage vfin. The signal is vfin − vh.

The plate is modelled as one node of total capacitance cc, tied to its supply through resistance rr. Sensing a row couples a charge qq onto it, so its voltage jumps by qq/cc; tt is the time since this jump. The theorems assume all quantities except vfin to be positive.
-/

open Real

namespace ChargeSharingAndPlateBumpIn

/-- The common voltage vfin = vh + ((cs + cp)(vw − vh) + cs·dv)/(cs + cp + cb) satisfies charge conservation: node and bitline together hold the same charge after the plate shift and their connection as before. -/
theorem shared_voltage_conserves_charge (cs cp cb vw vp dv vh vfin : ℝ) (hcs : 0 < cs) (hcp : 0 < cp) (hcb : 0 < cb)
    (hvw : 0 < vw) (hvp : 0 < vp) (hdv : 0 < dv) (hvh : 0 < vh)
    (evfin : vfin = vh + ((cs + cp) * (vw - vh) + cs * dv) / (cs + cp + cb)) :
    cs * (vw - vp) + cp * vw + cb * vh = cs * (vfin - vp - dv) + (cp + cb) * vfin := by
  subst evfin
  field_simp
  ring

/-- The derivative of the final bitline voltage with respect to the plate shift dv is the coupling ratio cs/(cs + cp + cb), whatever the written voltage vw. -/
theorem bitline_voltage_derivative_wrt_plate_shift (cs cp cb vw dv vh : ℝ) (hcs : 0 < cs) (hcp : 0 < cp) (hcb : 0 < cb) (hvw : 0 < vw)
    (hdv : 0 < dv) (hvh : 0 < vh) :
    deriv (fun dv ↦ vh + ((cs + cp) * (vw - vh) + cs * dv) / (cs + cp + cb)) dv = cs / (cs + cp + cb) := by
  have hder : HasDerivAt (fun dv ↦ vh + ((cs + cp) * (vw - vh) + cs * dv) / (cs + cp + cb)) _ dv :=
    ((((hasDerivAt_id' _).const_mul cs).const_add ((cs + cp) * (vw - vh))).div_const (cs + cp + cb)).const_add vh
  rw [hder.deriv]
  ring

/-- With the undisturbed signal y₀ = vh(cs + cp)/(cs + cp + cb), the charge cs(vh − y₀) that sensing a stored one couples onto the plate equals k·cb·vh, where k = cs/(cs + cp + cb). -/
theorem sensing_charge_per_cell_via_bitline_capacitance (cs cp cb vh : ℝ) (hcs : 0 < cs) (hcp : 0 < cp) (hcb : 0 < cb) (hvh : 0 < vh) :
    cs * (vh - vh * (cs + cp) / (cs + cp + cb)) = cs / (cs + cp + cb) * cb * vh := by
  field_simp
  ring

/-- The plate bump u = (qq/cc)·exp(−tt/(rr·cc)) satisfies the RC discharge equation cc·du/d(tt) = −u/rr. -/
theorem plate_bump_satisfies_rc_discharge_equation (tt rr cc qq : ℝ) (htt : 0 < tt) (hrr : 0 < rr) (hcc : 0 < cc) (hqq : 0 < qq) :
    cc * deriv (fun tt ↦ qq / cc * exp ((-tt) / (rr * cc))) tt = (-qq) / cc * exp ((-tt) / (rr * cc)) / rr := by
  have hder : HasDerivAt (fun tt ↦ qq / cc * exp ((-tt) / (rr * cc))) _ tt :=
    ((hasDerivAt_id' _).fun_neg.div_const (rr * cc)).exp.const_mul (qq / cc)
  rw [hder.deriv]
  field_simp

end ChargeSharingAndPlateBumpIn
